import Mathlib

/-!
# Squared cell conductances of a differential pair in offset storage

A differential flash column computes a signed dot product by subtracting the currents of two bit lines. Each signed weight is stored as the difference of two cell conductances, G⁺ − G⁻. In the theorems, p is this weight (a conductance of either sign) and g > 0 is the fixed offset conductance, so that offset storage sets G⁺ = g + p/2 and G⁻ = g − p/2.

The cells are linear conductors with independent relative errors of mean zero and rms value e. At input voltage x, each cell contributes e²x² times its squared conductance to the noise variance of its bit line. The variances of the two lines add, so the pair contributes e²x²[(G⁺)² + (G⁻)²] to the output variance. Subtracting the variances, which is wrong, would give e²x²[(G⁺)² − (G⁻)²]. The theorems evaluate these two brackets algebraically.
-/

open Real

namespace SquaredCellConductancesOfADifferential

/-- For a weight p stored about a positive offset g, the squared conductance of the plus cell minus that of the minus cell equals 2gp. -/
theorem offset_storage_difference_of_squared_conductances (g p : ℝ) (hg : 0 < g) :
    (g + p / 2) ^ 2 - (g - p / 2) ^ 2 = 2 * g * p := by
  ring

/-- For a weight p stored about a positive offset g, the squared conductances of the plus cell and the minus cell add up to 2g² + p²/2. -/
theorem offset_storage_sum_of_squared_conductances (g p : ℝ) (hg : 0 < g) :
    (g + p / 2) ^ 2 + (g - p / 2) ^ 2 = 2 * g ^ 2 + p ^ 2 / 2 := by
  ring

end SquaredCellConductancesOfADifferential
